import Mathlib

/-!
# Logarithmic law of unipolar diffusion charging

An initially uncharged sphere captures every singly charged ion touching it. The ions, all of one sign, fly without collisions from a Maxwellian reservoir. The sphere's field is quasi-static, image forces and space charge are neglected, and its charge number z is continuous.

ts is time, ds the diameter, As the surface area, Ns the reservoir ion density, cs the mean ion speed, th the thermal energy kT, es the elementary charge and eps the vacuum permittivity. Bs and Bsph denote the barrier rise per elementary charge in units of kT. nsurf = Ns·exp(−Bs·z) is the equilibrium ion density at a reflecting surface; the capture rate is As·cs·nsurf/4. nus = π·ds²·cs·Ns/4 is the uncharged sphere's capture rate.

For ions of a single speed v₀ instead, k0 = π·ds²·v₀·Ns/4 is the initial capture rate and zm the charge number at which the barrier equals their energy.
-/

open Real

namespace LogarithmicLawOfUnipolarDiffusionCharging

/-- The surface density nsurf = 1/(1/Ns + Bs·As·cs·ts/4) has the time derivative −Bs·As·cs·nsurf²/4. -/
theorem surface_density_satisfies_second_order_rate_law (Bs ts As Ns cs nsurf : ℝ) (hBs : 0 < Bs) (hts : 0 < ts) (hAs : 0 < As) (hNs : 0 < Ns)
    (hcs : 0 < cs) (ensurf : nsurf = 1 / (1 / Ns + Bs * As * cs * ts / 4)) :
    deriv (fun ts ↦ 1 / (1 / Ns + Bs * As * cs * ts / 4)) ts = (-Bs) * As * cs * nsurf ^ 2 / 4 := by
  subst ensurf
  have hder : HasDerivAt (fun ts ↦ 1 / (1 / Ns + Bs * As * cs * ts / 4)) _ ts :=
    (hasDerivAt_const _ 1).fun_div ((((hasDerivAt_id' _).const_mul (Bs * As * cs)).div_const 4).const_add (1 / Ns)) (by positivity)
  rw [hder.deriv]
  field_simp
  ring

/-- With the surface density nsurf = 1/(1/Ns + Bs·As·cs·ts/4) and the area As = π·ds², the charge number ln(Ns/nsurf)/Bs equals the logarithmic law ln(1 + π·ds²·cs·Ns·Bs·ts/4)/Bs. -/
theorem charge_from_surface_density_eq_logarithmic_law (Bs ts Ns cs ds : ℝ) (hBs : 0 < Bs) (hts : 0 < ts) (hNs : 0 < Ns) (hcs : 0 < cs)
    (hds : 0 < ds) :
    log (Ns / (1 / (1 / Ns + Bs * (π * ds ^ 2) * cs * ts / 4))) / Bs = log (1 + π * ds ^ 2 * cs * Ns * Bs * ts / 4) / Bs := by
  field_simp

/-- For the charge number z = ln(1 + Bs·nus·ts)/Bs, the barrier Bs·z in units of kT grows at the rate 1/(ts + τ), where τ = 1/(Bs·nus) is the charging time. -/
theorem barrier_growth_rate_under_logarithmic_law (Bs nus ts : ℝ) (hBs : 0 < Bs) (hnus : 0 < nus) (hts : 0 < ts) :
    deriv (fun ts ↦ Bs * (log (1 + Bs * nus * ts) / Bs)) ts = 1 / (ts + 1 / (Bs * nus)) := by
  have hder : HasDerivAt (fun ts ↦ Bs * (log (1 + Bs * nus * ts) / Bs)) _ ts :=
    (((((hasDerivAt_id' _).const_mul (Bs * nus)).const_add 1).log (by positivity)).div_const Bs).const_mul Bs
  rw [hder.deriv]
  field_simp
  ring

/-- The charge number zmono = zm·(1 − exp(−k0·ts/zm)) has the time derivative k0·(1 − zmono/zm), the capture rate for ions of a single speed. -/
theorem single_speed_charge_satisfies_rate_equation (ts zm k0 zmono : ℝ) (hts : 0 < ts) (hzm : 0 < zm) (hk0 : 0 < k0)
    (ezmono : zmono = zm * (1 - exp ((-k0) * ts / zm))) :
    deriv (fun ts ↦ zm * (1 - exp ((-k0) * ts / zm))) ts = k0 * (1 - zmono / zm) := by
  subst ezmono
  have hder : HasDerivAt (fun ts ↦ zm * (1 - exp ((-k0) * ts / zm))) _ ts :=
    ((((hasDerivAt_id' _).const_mul (-k0)).div_const zm).exp.const_sub 1).const_mul zm
  rw [hder.deriv]
  field_simp
  ring

/-- The expression (C·th/es²)·ln(1 + A·cs·Ns·es²·ts/(4·C·th)) for the charge number of a convex conductor, taken at the sphere's area A = π·ds² and capacitance C = 2π·eps·ds, equals the logarithmic law ln(1 + π·ds²·cs·Ns·Bsph·ts/4)/Bsph with Bsph = es²/(2π·eps·ds·th). -/
theorem convex_conductor_formula_reduces_to_sphere_law (th ts Ns cs ds es eps Bsph : ℝ) (hth : 0 < th) (hts : 0 < ts) (hNs : 0 < Ns)
    (hcs : 0 < cs) (hds : 0 < ds) (hes : 0 < es) (heps : 0 < eps)
    (eBsph : Bsph = es ^ 2 / (2 * π * eps * ds * th)) :
    2 * π * eps * ds * th / es ^ 2 * log (1 + π * ds ^ 2 * cs * Ns * es ^ 2 * ts / (4 * (2 * π * eps * ds) * th)) = log (1 + π * ds ^ 2 * cs * Ns * Bsph * ts / 4) / Bsph := by
  subst eBsph
  field_simp

end LogarithmicLawOfUnipolarDiffusionCharging
